import Mathlib

/-!
# Bond-counting corrections to the reaction enthalpies of mixed oxides

A mixed oxide forms from the binary oxides of cations A and B, with valences unchanged. Raw (computed) formation enthalpies are corrected per metal–oxygen bond, so that each binary gets its reference value. Hc is the raw formation enthalpy of the mixed oxide per formula unit; HA, HB are the raw and GA, GB the reference values of the binaries per cation. All five are assumed positive, although stable oxides have negative ones. A formula unit holds n1 cations A and n2 cations B, with z1, z2 oxygen neighbours in the binaries and w1, w2 in the mixed oxide. Rc is the corrected enthalpy of forming the mixed oxide from the binaries. For cation A of valence q, b is the raw enthalpy's error per bond and d that per oxygen atom. A relative coordination change common to both cations, (w1 − z1)/z1 = (w2 − z2)/z2, is called s.
-/

open Real

namespace BondCountingCorrectionsToTheReaction

/-- The corrected reaction enthalpy is the raw one minus, for each cation species, its total binary error times its relative coordination change. -/
theorem corrected_reaction_enthalpy_eq_raw_sub_coordination_terms (Hc HA HB GA GB n1 n2 z1 z2 w1 w2 Rc : ℝ) (hHc : 0 < Hc) (hHA : 0 < HA) (hHB : 0 < HB)
    (hGA : 0 < GA) (hGB : 0 < GB) (hn1 : 0 < n1) (hn2 : 0 < n2) (hz1 : 0 < z1) (hz2 : 0 < z2)
    (hw1 : 0 < w1) (hw2 : 0 < w2)
    (eRc : Rc = Hc - n1 * w1 * (HA - GA) / z1 - n2 * w2 * (HB - GB) / z2 - n1 * GA - n2 * GB) :
    Rc = Hc - n1 * HA - n2 * HB - n1 * (HA - GA) * (w1 - z1) / z1 - n2 * (HB - GB) * (w2 - z2) / z2 := by
  subst eRc
  field_simp
  ring

/-- If both cations keep the coordination they have in their binaries, the corrected reaction enthalpy equals the raw one. -/
theorem corrected_reaction_enthalpy_eq_raw_of_conserved_coordination (Hc HA HB GA GB n1 n2 z1 z2 : ℝ) (hHc : 0 < Hc) (hHA : 0 < HA) (hHB : 0 < HB)
    (hGA : 0 < GA) (hGB : 0 < GB) (hn1 : 0 < n1) (hn2 : 0 < n2) (hz1 : 0 < z1) (hz2 : 0 < z2) :
    Hc - n1 * z1 * (HA - GA) / z1 - n2 * z2 * (HB - GB) / z2 - n1 * GA - n2 * GB = Hc - n1 * HA - n2 * HB := by
  field_simp
  ring

/-- With errors per bond and per oxygen atom, the per-bond correction leaves an error per cation A of −q·d/2 times the relative coordination change. -/
theorem per_bond_correction_residual (z1 w1 b d q : ℝ) (hz1 : 0 < z1) (hw1 : 0 < w1) (hb : 0 < b) (hd : 0 < d) (hq : 0 < q) :
    w1 * b + q * d / 2 - w1 * (z1 * b + q * d / 2) / z1 = (-q) * d / 2 * (w1 - z1) / z1 := by
  field_simp
  ring

/-- If the binary's error per cation is removed unchanged from the mixed oxide, the error left per cation A is z1·b times the relative coordination change. -/
theorem per_cation_correction_residual (z1 w1 b d q : ℝ) (hz1 : 0 < z1) (hw1 : 0 < w1) (hb : 0 < b) (hd : 0 < d) (hq : 0 < q) :
    w1 * b + q * d / 2 - (z1 * b + q * d / 2) = z1 * b * (w1 - z1) / z1 := by
  field_simp
  ring

/-- The derivative of the corrected reaction enthalpy with respect to the reference enthalpy GA is the number of cations A times their relative coordination change. -/
theorem deriv_corrected_reaction_enthalpy_wrt_reference (Hc HA HB GA GB n1 n2 z1 z2 w1 w2 : ℝ) (hHc : 0 < Hc) (hHA : 0 < HA) (hHB : 0 < HB)
    (hGA : 0 < GA) (hGB : 0 < GB) (hn1 : 0 < n1) (hn2 : 0 < n2) (hz1 : 0 < z1) (hz2 : 0 < z2)
    (hw1 : 0 < w1) (hw2 : 0 < w2) :
    deriv (fun GA ↦ Hc - n1 * w1 * (HA - GA) / z1 - n2 * w2 * (HB - GB) / z2 - n1 * GA - n2 * GB) GA = n1 * (w1 - z1) / z1 := by
  have hder : HasDerivAt (fun GA ↦ Hc - n1 * w1 * (HA - GA) / z1 - n2 * w2 * (HB - GB) / z2 - n1 * GA - n2 * GB) _ GA :=
    (((((((hasDerivAt_id' _).const_sub HA).const_mul (n1 * w1)).div_const z1).const_sub Hc).sub_const (n2 * w2 * (HB - GB) / z2)).fun_sub ((hasDerivAt_id' _).const_mul n1)).sub_const (n2 * GB)
  rw [hder.deriv]
  field_simp

/-- In units of the squared combined reference uncertainty of the binaries, treating the corrected compound and binaries as independent gives (1 + s)² + 1 for the squared uncertainty of the reaction enthalpy. This differs from the value s², which includes their correlation, by 2(1 + s). -/
theorem independent_sub_correlated_squared_uncertainty (s : ℝ) (hs : 0 < s) :
    (1 + s) ^ 2 + 1 - s ^ 2 = 2 * (1 + s) := by
  ring

end BondCountingCorrectionsToTheReaction
